import Mathlib

/-!
# Third virial coefficient and the van der Waals critical point

Identical classical molecules at temperature T interact through a pairwise additive potential u(r), with Mayer function f = exp(−u/kT) − 1 and Boltzmann constant k. F1 is the integral ∫f d³r, and J1 is the triangle integral ∬f₁₂f₁₃f₂₃ d³r₁₂ d³r₁₃. Taken as given are the activity expansion of the pressure, P/kT = z + c₂z² + c₃z³ + …, with c₂ = F1/2 and c₃ = F1²/2 + J1/6, and the expression 4c₂² − 2c₃ for the third virial coefficient.

For hard cores with an attractive tail, truncating the second virial coefficient at first order in 1/kT and assuming a closure for higher orders in density gives the van der Waals equation P = rho·kT/(1 − B·rho) − A·rho². Here rho is the number density, A the attraction constant and B the excluded volume per molecule. Its critical point has kT = 8A/(27B) and rho = 1/(3B).
-/

open Real

namespace ThirdVirialCoefficientAndTheVan

/-- For positive F1 and J1, the combination 4c₂² − 2c₃ with c₂ = F1/2 and c₃ = F1²/2 + J1/6, which gives the third virial coefficient, equals −J1/3. -/
theorem third_virial_coefficient_eq_neg_triangle_integral_div_three (F1 J1 : ℝ) (hF1 : 0 < F1) (hJ1 : 0 < J1) :
    4 * (F1 / 2) ^ 2 - 2 * (F1 ^ 2 / 2 + J1 / 6) = (-J1) / 3 := by
  ring

/-- For positive A and B, on the van der Waals isotherm kT = 8A/(27B), the derivative of the pressure with respect to the number density vanishes at rho = 1/(3B). -/
theorem vdw_critical_isotherm_slope_zero_at_critical_density (A B : ℝ) (hA : 0 < A) (hB : 0 < B) (hne : 1 - B * (1 / (3 * B)) ≠ 0) :
    deriv (fun rho ↦ rho * (8 * A / (27 * B)) / (1 - B * rho) - A * rho ^ 2) (1 / (3 * B)) = 0 := by
  have hder : HasDerivAt (fun rho ↦ rho * (8 * A / (27 * B)) / (1 - B * rho) - A * rho ^ 2) _ (1 / (3 * B)) :=
    (((hasDerivAt_id' _).mul_const (8 * A / (27 * B))).fun_div (((hasDerivAt_id' _).const_mul B).const_sub 1) (by positivity)).fun_sub (((hasDerivAt_id' _).fun_pow 2).const_mul A)
  rw [hder.deriv]
  grind

/-- For positive A and B, the van der Waals pressure at kT = 8A/(27B) and number density 1/(3B) equals A/(27B²). -/
theorem vdw_pressure_at_critical_point (A B : ℝ) (hA : 0 < A) (hB : 0 < B) (hne : 1 - B * (1 / (3 * B)) ≠ 0) :
    1 / (3 * B) * (8 * A / (27 * B)) / (1 - B * (1 / (3 * B))) - A * (1 / (3 * B)) ^ 2 = A / (27 * B ^ 2) := by
  field_simp
  ring

end ThirdVirialCoefficientAndTheVan
